import Mathlib

/-!
# Point charges in a thin dielectric film: steps to the Rytova–Keldysh potential

Two like point charges lie at separation r in the mid-plane of a dielectric film of thickness d, between two half-spaces. All media are homogeneous, linear and local, and the fields are static. The film has relative permittivity ε in the plane and ε_z along the normal; nn = √(ε ε_z). The half-space below has relative permittivity e1. For in-plane wavenumber q, tt = tanh((qd/2)√(ε/ε_z)), and the lower half of the film with the medium below it responds to the charge with the effective permittivity nn(nn·tt + e1)/(nn + e1·tt).

In the thin-film limit the interaction energy is proportional to F(x) = ∫₀^∞ exp(−xv)/√(1+v²) dv. Here x = kr/r₀, where k is the mean relative permittivity of the two half-spaces and r₀ = εd/2; v is the dimensionless integration variable.
-/

open Real

namespace PointChargesInAThinDielectric

/-- The difference between nn and the effective permittivity of the lower side equals nn(nn − e1)(1 − tt)/(nn + e1·tt). -/
theorem nn_sub_effective_permittivity_eq (e1 tt nn : ℝ) (he1 : 0 < e1) (htt : 0 < tt) (hnn : 0 < nn) :
    nn - nn * (nn * tt + e1) / (nn + e1 * tt) = nn * (nn - e1) * (1 - tt) / (nn + e1 * tt) := by
  field_simp
  ring

/-- The integrand of x·F″ + F′ + x·F, obtained by differentiating F under the integral, is minus the derivative of exp(−xv)·√(1+v²) with respect to v. -/
theorem integrand_of_potential_equation_eq_neg_deriv (x v : ℝ) (hx : 0 < x) (hv : 0 < v) :
    exp ((-x) * v) * (x * (1 + v ^ 2) - v) / √(1 + v ^ 2) = -deriv (fun v ↦ exp ((-x) * v) * √(1 + v ^ 2)) v := by
  have hder : HasDerivAt (fun v ↦ exp ((-x) * v) * √(1 + v ^ 2)) _ v :=
    ((hasDerivAt_id' _).const_mul (-x)).exp.fun_mul ((((hasDerivAt_id' _).fun_pow 2).const_add 1).sqrt (by positivity))
  rw [hder.deriv]
  field_simp
  rw [Real.sq_sqrt (by positivity)]
  ring

end PointChargesInAThinDielectric
